import Mathlib

/-!
# Storage-node pedestal at wordline turn-off in a DRAM cell

When the wordline of a one-transistor DRAM cell falls, it pulls the storage node down through the gate overlap. The node has constant capacitances cs to a fixed plate and co to the wordline. Voltages are measured from the plate. The access device is modelled as a switch of conductance g between the node and a bitline held at vb. It conducts while the wordline is more than the threshold voltage vt above the node, and carries no current after cutoff.

The node starts at vb, and the wordline voltage falls at the constant rate r > 0 to its low level vl. The node voltage at time t before cutoff is von. At cutoff the node is at vst, which lies below vb by the lag ul, so vst = vb − ul. Its voltage at the end of the wordline fall is vfin.
-/

open Real

namespace StorageNodePedestalAtWordlineTurn

/-- The node voltage von = vb − (co·r/g)·(1 − exp(−g·t/(cs + co))) satisfies the charge balance of the node with the switch closed. The current g·(vb − von) from the bitline equals the rate of change of the charge on the node's side of the two capacitors. -/
theorem node_voltage_satisfies_charge_balance_before_cutoff (cs co g vb r t von : ℝ) (hcs : 0 < cs) (hco : 0 < co) (hg : 0 < g) (hvb : 0 < vb)
    (hr : 0 < r) (ht : 0 < t)
    (evon : von = vb - co * r / g * (1 - exp ((-g) * t / (cs + co)))) :
    (cs + co) * deriv (fun t ↦ vb - co * r / g * (1 - exp ((-g) * t / (cs + co)))) t + co * r = g * (vb - von) := by
  subst evon
  have hder : HasDerivAt (fun t ↦ vb - co * r / g * (1 - exp ((-g) * t / (cs + co)))) _ t :=
    (((((hasDerivAt_id' _).const_mul (-g)).div_const (cs + co)).exp.const_sub 1).const_mul (co * r / g)).const_sub vb
  rw [hder.deriv]
  field_simp
  ring

/-- If the node falls after cutoff by co/(cs + co) times the remaining wordline fall vst + vt − vl, its final charge is cs·vst − co·vt, the same as at cutoff. -/
theorem final_node_charge_eq_charge_at_cutoff (cs co vt vl vst vfin : ℝ) (hcs : 0 < cs) (hco : 0 < co) (hvt : 0 < vt) (hvl : 0 < vl)
    (hvst : 0 < vst) (evfin : vfin = vst - co / (cs + co) * (vst + vt - vl)) :
    cs * vfin + co * (vfin - vl) = cs * vst - co * vt := by
  subst evfin
  field_simp
  ring

/-- The total fall of the node from the bitline level is the fall for zero lag, co/(cs + co)·(vb + vt − vl), plus the fraction cs/(cs + co) of the lag ul at cutoff. -/
theorem total_fall_eq_zero_lag_fall_add_lag_term (cs co vb vt vl ul : ℝ) (hcs : 0 < cs) (hco : 0 < co) (hvb : 0 < vb) (hvt : 0 < vt)
    (hvl : 0 < vl) (hul : 0 < ul) :
    vb - (vb - ul - co / (cs + co) * (vb - ul + vt - vl)) = co / (cs + co) * (vb + vt - vl) + cs / (cs + co) * ul := by
  field_simp
  ring

end StorageNodePedestalAtWordlineTurn
